import Mathlib

/-!
# Distance derivatives for a resonance and a bound level in a 13-site cluster

A cluster consists of an fcc site and its twelve nearest neighbours at distance r. Energies are counted from the interstitial zero of kinetic energy.

For constant phase shifts, a scattering resonance has the real energy w/r², where w > 0 does not change as the cluster is scaled.

In a second model every site scatters s waves only. At a bound level, the wave from a site decays as exp(−k r)/r at distance r, where k > 0 is the decay constant, and x = k r is taken at the nearest-neighbour distance. In the odd combination, the neighbours have amplitudes proportional to the z components of their directions, and the centre has amplitude zero. This combination is an eigenvector of the matrix with elements exp(−k d)/d between different sites at distance d, and zero diagonal. Its eigenvalue times r is the function of x differentiated below, and F1 stands for the expression −2 exp(−x) + 2 exp(−√3 x) + exp(−2x).
-/

open Real

namespace DistanceDerivativesForAResonanceAnd

/-- At constant w, the derivative of the resonance energy w/r² with respect to the nearest-neighbour distance r is −2 times the energy divided by r. -/
theorem deriv_resonance_energy_wrt_distance (r w : ℝ) (hr : 0 < r) (hw : 0 < w) :
    deriv (fun r ↦ w / r ^ 2) r = (-2) * (w / r ^ 2) / r := by
  have hder : HasDerivAt (fun r ↦ w / r ^ 2) _ r :=
    (hasDerivAt_const _ w).fun_div ((hasDerivAt_id' _).fun_pow 2) (by positivity)
  rw [hder.deriv]
  field_simp
  ring

/-- The decaying wave exp(−k r)/r falls with distance r at the rate (1 + k r) exp(−k r)/r². -/
theorem neg_deriv_decaying_wave_wrt_distance (k r : ℝ) (hk : 0 < k) (hr : 0 < r) :
    -deriv (fun r ↦ exp ((-k) * r) / r) r = (1 + k * r) * exp ((-k) * r) / r ^ 2 := by
  have hder : HasDerivAt (fun r ↦ exp ((-k) * r) / r) _ r :=
    ((hasDerivAt_id' _).const_mul (-k)).exp.fun_div (hasDerivAt_id' _) (by positivity)
  rw [hder.deriv]
  ring

/-- The derivative with respect to x of the odd combination's eigenvalue, multiplied by the nearest-neighbour distance, is F1. -/
theorem deriv_scaled_odd_eigenvalue (x F1 : ℝ) (hx : 0 < x)
    (eF1 : F1 = (-2) * exp (-x) + 2 * exp ((-√3) * x) + exp ((-2) * x)) :
    deriv (fun x ↦ 2 * exp (-x) - 2 * exp ((-√3) * x) / √3 - exp ((-2) * x) / 2) x = F1 := by
  subst eF1
  have hder : HasDerivAt (fun x ↦ 2 * exp (-x) - 2 * exp ((-√3) * x) / √3 - exp ((-2) * x) / 2) _ x :=
    (((hasDerivAt_id' _).fun_neg.exp.const_mul 2).fun_sub ((((hasDerivAt_id' _).const_mul (-√3)).exp.const_mul 2).div_const (√3))).fun_sub (((hasDerivAt_id' _).const_mul (-2)).exp.div_const 2)
  rw [hder.deriv]
  field_simp
  ring

end DistanceDerivativesForAResonanceAnd
